import Mathlib

/-!
# Hush model of electron transfer: vertical gap, band centre and crossing energy

An electron moves between two metal centres, from state a to state b. Along a classical, dimensionless nuclear coordinate y, the free energies are parabolas of equal curvature, G_a = Lr·y² and G_b = Lr·(y − 1)² + dG, with electronic coupling left out. Lr > 0 is the reorganisation energy and dG the free-energy change from a to b. The coordinate is in thermal equilibrium in state a, and th > 0 is the thermal energy kT. Absorption is vertical, at the energy En = G_b − G_a, with a transition dipole independent of y. The band shape is the probability density of this gap, taken here as given: a Gaussian proportional to exp(−(En − Lr − dG)²/(4·Lr·th)). For |dG| < Lr, the thermal barrier from a to b is the height of the parabolas' crossing above the minimum of G_a.
-/

open Real

namespace HushModelOfElectronTransferVertical

/-- The vertical gap G_b − G_a equals Lr + dG − 2·Lr·y, which is linear in the nuclear coordinate y. -/
theorem vertical_gap_linear_in_coordinate (Lr y dG : ℝ) (hLr : 0 < Lr) :
    Lr * (y - 1) ^ 2 + dG - Lr * y ^ 2 = Lr + dG - 2 * Lr * y := by
  ring

/-- The derivative of the unnormalised Gaussian band shape with respect to the absorption energy En vanishes at En = Lr + dG. -/
theorem band_shape_stationary_at_centre (Lr th dG : ℝ) (hLr : 0 < Lr) (hth : 0 < th) :
    deriv (fun En ↦ exp ((-(En - Lr - dG) ^ 2) / (4 * Lr * th))) (Lr + dG) = 0 := by
  have hder : HasDerivAt (fun En ↦ exp ((-(En - Lr - dG) ^ 2) / (4 * Lr * th))) _ (Lr + dG) :=
    (((((hasDerivAt_id' _).sub_const Lr).sub_const dG).fun_pow 2).fun_neg.div_const (4 * Lr * th)).exp
  rw [hder.deriv]
  ring

/-- At the crossing coordinate y = (Lr + dG)/(2·Lr), the free energy of state a equals (Lr + dG)²/(4·Lr). -/
theorem initial_state_free_energy_at_crossing (Lr dG : ℝ) (hLr : 0 < Lr) :
    Lr * ((Lr + dG) / (2 * Lr)) ^ 2 = (Lr + dG) ^ 2 / (4 * Lr) := by
  field_simp
  ring

/-- At the crossing coordinate y = (Lr + dG)/(2·Lr), the free energy of state b also equals (Lr + dG)²/(4·Lr). -/
theorem final_state_free_energy_at_crossing (Lr dG : ℝ) (hLr : 0 < Lr) :
    Lr * ((Lr + dG) / (2 * Lr) - 1) ^ 2 + dG = (Lr + dG) ^ 2 / (4 * Lr) := by
  field_simp
  ring

end HushModelOfElectronTransferVertical
